import Mathlib

/-!
# Bose occupation and activation energy of hydrogen release

A hydrogen atom at the oxide interface of a transistor is modelled as a harmonic ladder with bound levels 0 to Nn; one further upward step from level Nn releases it. A phonon bath at temperature T and tunnelling electrons drive the steps. The level spacing is the energy ee = ħω, and bb = 1/(k_B T). Both nb and nn denote the Bose occupation 1/(exp(bb·ee) − 1).

When upward steps are rare compared with downward ones, the leading release rate R₀ has the apparent activation energy −∂ln R₀/∂bb = ee·nn(nn + 1)[(Nn + 1)/(nn + s) − Nn/(nn + s + 1)]. Here s is the electron-driven rate between levels 0 and 1, divided by the zero-temperature bath decay rate from level 1 to level 0. Both rates, ee and Nn are taken as independent of temperature. The written 0 in the second theorem is the value of s without current.
-/

open Real

namespace BoseOccupationAndActivationEnergyOf

/-- The negative derivative of the Bose occupation with respect to the inverse temperature bb equals ee·nb(nb + 1). -/
theorem neg_deriv_bose_occupation (bb ee nb : ℝ) (hbb : 0 < bb) (hee : 0 < ee) (hne : exp (bb * ee) - 1 ≠ 0)
    (enb : nb = 1 / (exp (bb * ee) - 1)) :
    -deriv (fun bb ↦ 1 / (exp (bb * ee) - 1)) bb = ee * nb * (nb + 1) := by
  subst enb
  have hder : HasDerivAt (fun bb ↦ 1 / (exp (bb * ee) - 1)) _ bb :=
    (hasDerivAt_const _ 1).fun_div (((hasDerivAt_id' _).mul_const ee).exp.sub_const 1) hne
  rw [hder.deriv]
  field_simp
  ring

/-- Without current, the expression for the activation energy in units of the level spacing reduces to Nn + 1 + nn. -/
theorem activation_energy_without_current (Nn nn : ℝ) (hNn : 0 < Nn) (hnn : 0 < nn) (hne : nn + 0 ≠ 0) (hne1 : nn + 0 + 1 ≠ 0) :
    nn * (nn + 1) * ((Nn + 1) / (nn + 0) - Nn / (nn + 0 + 1)) = Nn + 1 + nn := by
  field_simp
  ring

end BoseOccupationAndActivationEnergyOf
